import Mathlib

/-!
# Interface traps in MOS charge pumping: detailed balance, filling and emission

A pulsed gate drives an n-channel MOS transistor through inversion, depletion and accumulation. Independent interface traps, each empty or holding one electron, follow Shockley–Read–Hall kinetics; free carriers obey Boltzmann statistics. For trap energy E, Fermi level E_F, intrinsic level E_i and thermal energy kT, y = (E − E_i)/kT and yF = (E_F − E_i)/kT. The equilibrium occupancy is θ = 1/(1 + exp(y − yF)).

For traps in the upper part of the gap, hole emission is neglected. Here r is the electron emission rate, k1 the electron capture rate in inversion, and s0 the occupancy when inversion begins. With c_p the hole capture rate in accumulation, u = r/k1 and v = r/c_p. In the filling equation, t is the time since inversion began. In the survival probability exp(−r·t), t is the duration of depletion on the falling edge, proportional to the gate's fall time.
-/

open Real

namespace InterfaceTrapsInMosChargePumping

/-- At the equilibrium occupancy θ, exp(yF)·(1 − θ) = exp(y)·θ. These are the electron capture and electron emission terms of a trap, with their common prefactor removed. -/
theorem electron_capture_balances_emission (y yF : ℝ) :
    exp yF * (1 - 1 / (1 + exp (y - yF))) = exp y / (1 + exp (y - yF)) := by
  simp only [Real.exp_add, Real.exp_sub, Real.exp_neg]
  field_simp
  ring

/-- At the equilibrium occupancy θ, exp(−yF)·θ = exp(−y)·(1 − θ). These are the hole capture and hole emission terms of a trap, with their common prefactor removed. -/
theorem hole_capture_balances_emission (y yF : ℝ) :
    exp (-yF) / (1 + exp (y - yF)) = exp (-y) * (1 - 1 / (1 + exp (y - yF))) := by
  simp only [Real.exp_add, Real.exp_sub, Real.exp_neg]
  field_simp
  ring

/-- For positive t, k1, r and s0, the occupancy θ(t) = k1/(k1 + r) + (s0 − k1/(k1 + r))·exp(−(k1 + r)·t) satisfies the rate equation in inversion, dθ/dt = k1·(1 − θ) − r·θ. -/
theorem inversion_occupancy_solves_rate_equation (t k1 r s0 : ℝ) (ht : 0 < t) (hk1 : 0 < k1) (hr : 0 < r) (hs0 : 0 < s0) :
    deriv (fun t ↦ k1 / (k1 + r) + (s0 - k1 / (k1 + r)) * exp ((-(k1 + r)) * t)) t = k1 * (1 - (k1 / (k1 + r) + (s0 - k1 / (k1 + r)) * exp ((-(k1 + r)) * t))) - r * (k1 / (k1 + r) + (s0 - k1 / (k1 + r)) * exp ((-(k1 + r)) * t)) := by
  have hder : HasDerivAt (fun t ↦ k1 / (k1 + r) + (s0 - k1 / (k1 + r)) * exp ((-(k1 + r)) * t)) _ t :=
    (((hasDerivAt_id' _).const_mul (-(k1 + r))).exp.const_mul (s0 - k1 / (k1 + r))).const_add (k1 / (k1 + r))
  rw [hder.deriv]
  field_simp
  ring

/-- For positive u and v, the product of the probability 1/(1 + u) of filling in inversion and the probability 1/(1 + v) of capturing a hole before emitting in accumulation falls short of one by u/(1 + u) + v/((1 + u)(1 + v)). -/
theorem capture_probability_deficit_splits_into_two_terms (u v : ℝ) (hu : 0 < u) (hv : 0 < v) :
    1 - 1 / ((1 + u) * (1 + v)) = u / (1 + u) + v / ((1 + u) * (1 + v)) := by
  field_simp
  ring

/-- For positive t and r, the probability exp(−r·t) that a trap keeps its electron through the falling edge has t times its derivative in t, that is, its slope against ln t, equal to −r·t·exp(−r·t). -/
theorem survival_probability_slope_in_log_depletion_time (t r : ℝ) (ht : 0 < t) (hr : 0 < r) :
    t * deriv (fun t ↦ exp ((-r) * t)) t = (-r) * t * exp ((-r) * t) := by
  have hder : HasDerivAt (fun t ↦ exp ((-r) * t)) _ t :=
    ((hasDerivAt_id' _).const_mul (-r)).exp
  rw [hder.deriv]
  ring

end InterfaceTrapsInMosChargePumping
